import Mathlib

/-!
# Cubic symmetry of the optical-mode energy of diamond, and the reduced mass

The two sublattices of diamond are shifted rigidly by u₁ and u₂ at fixed lattice vectors. The relative displacement u = u₁ − u₂ has components xb, yb, zb along the cube axes. Through fourth order, the Born–Oppenheimer energy per primitive cell, measured from its value at u = 0, is taken as

Uref = ks·|u|²/2 + gs·xb·yb·zb + b1·|u|⁴/4 + b2·(xb⁴ + yb⁴ + zb⁴)/4.

Here ks is the harmonic force constant, gs the cubic constant ∂³Uref/∂xb∂yb∂zb at u = 0 (both assumed positive), and b1, b2 are the quartic constants. The operations of the tetrahedral group Td permute the components of u and reverse an even number of signs.

Ms is the mass of one carbon atom and vel = |du/dt| the relative speed of the sublattices. With the centre of mass at rest, u₁ = −u₂ = u/2, so each atom moves at speed vel/2.
-/

open Real

namespace CubicSymmetryOfTheOpticalMode

/-- The fourth-order energy is unchanged by the threefold rotation about [111] that sends (xb, yb, zb) to (zb, xb, yb). -/
theorem energy_invariant_under_threefold_rotation (xb yb zb b1 b2 ks gs Uref : ℝ) (hks : 0 < ks) (hgs : 0 < gs)
    (eUref : Uref = ks * (xb ^ 2 + yb ^ 2 + zb ^ 2) / 2 + gs * xb * yb * zb + b1 * (xb ^ 2 + yb ^ 2 + zb ^ 2) ^ 2 / 4 + b2 * (xb ^ 4 + yb ^ 4 + zb ^ 4) / 4) :
    ks * (zb ^ 2 + xb ^ 2 + yb ^ 2) / 2 + gs * zb * xb * yb + b1 * (zb ^ 2 + xb ^ 2 + yb ^ 2) ^ 2 / 4 + b2 * (zb ^ 4 + xb ^ 4 + yb ^ 4) / 4 = Uref := by
  subst eUref
  ring

/-- The fourth-order energy is unchanged by the twofold rotation about [001] that sends (xb, yb, zb) to (−xb, −yb, zb). -/
theorem energy_invariant_under_twofold_rotation (xb yb zb b1 b2 ks gs Uref : ℝ) (hks : 0 < ks) (hgs : 0 < gs)
    (eUref : Uref = ks * (xb ^ 2 + yb ^ 2 + zb ^ 2) / 2 + gs * xb * yb * zb + b1 * (xb ^ 2 + yb ^ 2 + zb ^ 2) ^ 2 / 4 + b2 * (xb ^ 4 + yb ^ 4 + zb ^ 4) / 4) :
    ks * ((-xb) ^ 2 + (-yb) ^ 2 + zb ^ 2) / 2 + gs * (-xb) * (-yb) * zb + b1 * ((-xb) ^ 2 + (-yb) ^ 2 + zb ^ 2) ^ 2 / 4 + b2 * ((-xb) ^ 4 + (-yb) ^ 4 + zb ^ 4) / 4 = Uref := by
  subst eUref
  ring

/-- The fourth-order energy is unchanged by the rotoreflection S₄ about [001] that sends (xb, yb, zb) to (yb, −xb, −zb). -/
theorem energy_invariant_under_fourfold_rotoreflection (xb yb zb b1 b2 ks gs Uref : ℝ) (hks : 0 < ks) (hgs : 0 < gs)
    (eUref : Uref = ks * (xb ^ 2 + yb ^ 2 + zb ^ 2) / 2 + gs * xb * yb * zb + b1 * (xb ^ 2 + yb ^ 2 + zb ^ 2) ^ 2 / 4 + b2 * (xb ^ 4 + yb ^ 4 + zb ^ 4) / 4) :
    ks * (yb ^ 2 + (-xb) ^ 2 + (-zb) ^ 2) / 2 + gs * yb * (-xb) * (-zb) + b1 * (yb ^ 2 + (-xb) ^ 2 + (-zb) ^ 2) ^ 2 / 4 + b2 * (yb ^ 4 + (-xb) ^ 4 + (-zb) ^ 4) / 4 = Uref := by
  subst eUref
  ring

/-- The fourth-order energy is unchanged by the diagonal mirror reflection that exchanges xb and yb. -/
theorem energy_invariant_under_diagonal_mirror (xb yb zb b1 b2 ks gs Uref : ℝ) (hks : 0 < ks) (hgs : 0 < gs)
    (eUref : Uref = ks * (xb ^ 2 + yb ^ 2 + zb ^ 2) / 2 + gs * xb * yb * zb + b1 * (xb ^ 2 + yb ^ 2 + zb ^ 2) ^ 2 / 4 + b2 * (xb ^ 4 + yb ^ 4 + zb ^ 4) / 4) :
    ks * (yb ^ 2 + xb ^ 2 + zb ^ 2) / 2 + gs * yb * xb * zb + b1 * (yb ^ 2 + xb ^ 2 + zb ^ 2) ^ 2 / 4 + b2 * (yb ^ 4 + xb ^ 4 + zb ^ 4) / 4 = Uref := by
  subst eUref
  ring

/-- The kinetic energy of two atoms of mass Ms, each moving at speed vel/2, equals that of the reduced mass Ms/2 moving at the relative speed vel. -/
theorem kinetic_energy_eq_reduced_mass_form (Ms vel : ℝ) (hMs : 0 < Ms) (hvel : 0 < vel) :
    2 * (Ms / 2) * (vel / 2) ^ 2 = Ms / 2 * vel ^ 2 / 2 := by
  ring

end CubicSymmetryOfTheOpticalMode
